import Mathlib

/-!
# Potential wells and the second virial coefficient

For a classical gas with spherical pair potential u(r) of well depth ε, the second virial coefficient B₂ depends on the well through its width in r³ at each energy. Put x = (r/σ)³.

Piecewise linear well: outside a hard core of diameter σ, u falls linearly in x from 0 at x = 1 to −ε at x = 1+d1, then rises linearly to 0 at x = 1+d1+d2. Here v labels the energy level −vε, with 0<v<1.

Lennard-Jones potential: u/ε = 4(1/x⁴ − 1/x²), with σ the zero of u. Here v = √(1+φ/ε) at energy φ.

Square well: sg is the hard-core diameter, lm·sg the well's outer radius, en its depth, and b = 1/(kT), with Boltzmann's constant k and temperature T. We take B₂ = (2π·sg³/3)[1 − (lm³−1)(exp(b·en)−1)] as given.
-/

open Real

namespace PotentialWellsAndTheSecondVirial

/-- At the energy −vε, the outer branch x = 1 + d1 + d2 − d2·v and the inner branch x = 1 + d1·v of the piecewise linear well differ by (d1 + d2)(1 − v). This width depends on d1 and d2 only through their sum. -/
theorem piecewise_linear_well_width (d1 d2 v : ℝ) (hd1 : 0 < d1) (hd2 : 0 < d2) (hv : 0 < v) :
    1 + d1 + d2 - d2 * v - (1 + d1 * v) = (d1 + d2) * (1 - v) := by
  ring

/-- For 0 < v < 1, the Lennard-Jones potential at x = √(2/(1 − v)) has the reduced energy u/ε = v² − 1. -/
theorem lennard_jones_energy_on_outer_branch (v : ℝ) (hv : 0 < v) (hne : (√(2 / (1 - v))) ^ 4 ≠ 0) (hne1 : 1 - v ≠ 0)
    (hne2 : (√(2 / (1 - v))) ^ 2 ≠ 0) :
    4 * (1 / (√(2 / (1 - v))) ^ 4 - 1 / (√(2 / (1 - v))) ^ 2) = v ^ 2 - 1 := by
  grind

/-- For the square well, the expression for 3B₂/(2π·b) equals the sum of −(lm³ − 1)·sg³·exp(b·en)/b and lm³·sg³/b. -/
theorem square_well_scaled_virial_splits_into_two_terms (b en sg lm : ℝ) (hb : 0 < b) (hen : 0 < en) (hsg : 0 < sg) (hlm : 0 < lm) :
    sg ^ 3 * (1 - (lm ^ 3 - 1) * (exp (b * en) - 1)) / b = (-(lm ^ 3 - 1)) * sg ^ 3 * exp (b * en) / b + lm ^ 3 * sg ^ 3 / b := by
  ring

end PotentialWellsAndTheSecondVirial
